import Mathlib

/-!
# The Ω functional for an excited state: energy error, variance and shift

A normalised trial function with mean energy E and energy variance σ² approximates an excited level, such as the 1s2s singlet of Li⁺. For an energy shift ω, the functional to be minimised is Ω = (ω − E)/((ω − E)² + σ²). In the theorems, Om is Ω, x is E − ω, s is the standard deviation σ, and w is ω. Both x and s are assumed positive.

The trial function is also modelled as a superposition of three eigenstates of the Hamiltonian H: the ground state, the target and a higher state. Their energies are e0, e1 and e2, all assumed positive (a choice of energy zero). Their weights are p0, 1 − p0 − p2 and p2. Then m1 = ⟨H⟩ = E and m2 = ⟨H²⟩, so the variance is m2 − m1².
-/

open Real

namespace TheFunctionalForAnExcitedState

/-- For a mean energy above the shift and a positive variance, −1/Ω equals (E − ω) + σ²/(E − ω). -/
theorem neg_inv_omega_eq_offset_add_variance_term (x s Om : ℝ) (hx : 0 < x) (hs : 0 < s) (hne : Om ≠ 0) (eOm : Om = (-x) / (x ^ 2 + s ^ 2)) :
    (-1) / Om = x + s ^ 2 / x := by
  subst eOm
  field_simp

/-- For three levels, the mean energy minus the target energy is −p0 (e1 − e0) from the ground state plus p2 (e2 − e1) from the higher state. -/
theorem mean_energy_error_three_levels (p0 p2 e0 e1 e2 m1 : ℝ) (hp0 : 0 < p0) (hp2 : 0 < p2) (he0 : 0 < e0) (he1 : 0 < e1)
    (he2 : 0 < e2) (em1 : m1 = p0 * e0 + (1 - p0 - p2) * e1 + p2 * e2) :
    m1 - e1 = (-p0) * (e1 - e0) + p2 * (e2 - e1) := by
  subst em1
  ring

/-- For three levels, (E − e1)(E − ω) + σ² equals the ground-state term p0 (ω − e0)(e1 − e0) plus the higher-state term p2 (e2 − ω)(e2 − e1). -/
theorem energy_error_mul_offset_add_variance_three_levels (p0 p2 e0 e1 e2 w m1 m2 : ℝ) (hp0 : 0 < p0) (hp2 : 0 < p2) (he0 : 0 < e0) (he1 : 0 < e1)
    (he2 : 0 < e2) (em1 : m1 = p0 * e0 + (1 - p0 - p2) * e1 + p2 * e2)
    (em2 : m2 = p0 * e0 ^ 2 + (1 - p0 - p2) * e1 ^ 2 + p2 * e2 ^ 2) :
    (m1 - e1) * (m1 - w) + m2 - m1 ^ 2 = p0 * (w - e0) * (e1 - e0) + p2 * (e2 - w) * (e2 - e1) := by
  subst em2 em1
  ring

/-- The sum Ω + 1/(2σ) equals the square (E − ω − σ)² divided by 2σ((E − ω)² + σ²). -/
theorem omega_add_inv_two_sigma_eq_square_ratio (x s Om : ℝ) (hx : 0 < x) (hs : 0 < s) (eOm : Om = (-x) / (x ^ 2 + s ^ 2)) :
    Om + 1 / (2 * s) = (x - s) ^ 2 / (2 * s * (x ^ 2 + s ^ 2)) := by
  subst eOm
  field_simp
  ring

/-- With weight p0 in the ground state, 1 − p0 in the target and none in the higher state, the energy variance is p0 (1 − p0)(e1 − e0)². -/
theorem variance_of_ground_and_target_superposition (p0 e0 e1 e2 : ℝ) (hp0 : 0 < p0) (he0 : 0 < e0) (he1 : 0 < e1) (he2 : 0 < e2) :
    p0 * e0 ^ 2 + (1 - p0 - 0) * e1 ^ 2 + 0 * e2 ^ 2 - (p0 * e0 + (1 - p0 - 0) * e1 + 0 * e2) ^ 2 = p0 * (1 - p0) * (e1 - e0) ^ 2 := by
  ring

end TheFunctionalForAnExcitedState
